import Mathlib

/-!
# Friction and driving field from the electron currents in a magnetron

Electrons drift across the radial magnetic field B above a magnetron target; z points away from the target. The mean state is steady and axisymmetric, without electron inertia. q is the elementary charge, m the electron mass, n the mean electron density. Gf and Gz are the azimuthal and axial mean electron fluxes, C the mean product of the density and azimuthal electric field fluctuations, nuc the collision frequency, nueff the effective friction frequency.

With one friction frequency nu in both directions, b = qB/(m·nu). The drive G = −E_z − (dp/dz)/(qn), from axial electric field E_z and scalar electron pressure p, yields the magnitudes Jes (axial electron current density) and Jfs (Hall current density). In the derivatives and the scaling, x is the Hall and y the axial electron current density, G = (B/(qn))·(x² + y²)/x, and lam is a common factor.
-/

open Real

namespace FrictionAndDrivingFieldFromThe

/-- If the axial flux follows from the averaged azimuthal force balance, the negative ratio of azimuthal to axial electron flux equals the cyclotron frequency divided by the effective friction frequency. The effective frequency is the collision frequency plus the fluctuation term qC/(m·Gf). -/
theorem flux_ratio_eq_cyclotron_over_effective_friction (q m B C nuc Gf Gz nueff : ℝ) (hq : 0 < q) (hm : 0 < m) (hB : 0 < B) (hC : 0 < C)
    (hnuc : 0 < nuc) (hGf : 0 < Gf) (hne : Gz ≠ 0)
    (eGz : Gz = (-(q * C + m * nuc * Gf)) / (q * B))
    (enueff : nueff = nuc + q * C / (m * Gf)) :
    (-Gf) / Gz = q * B / (m * nueff) := by
  subst enueff eGz
  field_simp
  ring

/-- With the Hall and axial electron current densities given in terms of the drive G and the ratio b, the combination B(Jfs² + Jes²)/(qn·Jfs) equals G. -/
theorem drive_from_hall_and_axial_currents (q m B nu G n b Jes Jfs : ℝ) (hq : 0 < q) (hm : 0 < m) (hB : 0 < B) (hnu : 0 < nu)
    (hG : 0 < G) (hn : 0 < n) (eb : b = q * B / (m * nu))
    (eJes : Jes = q * n * G / B * b / (1 + b ^ 2))
    (eJfs : Jfs = q * n * G / B * b ^ 2 / (1 + b ^ 2)) :
    B * (Jfs ^ 2 + Jes ^ 2) / (q * n * Jfs) = G := by
  subst eJfs eJes eb
  field_simp
  ring

/-- At fixed magnetic field, density and axial electron current density, the logarithmic derivative of the drive with respect to the logarithm of the Hall current density is (x² − y²)/(x² + y²). -/
theorem log_sensitivity_of_drive_to_hall_current (x y : ℝ) (hx : 0 < x) (hy : 0 < y) :
    x * deriv (fun x ↦ log ((x ^ 2 + y ^ 2) / x)) x = (x ^ 2 - y ^ 2) / (x ^ 2 + y ^ 2) := by
  have hder : HasDerivAt (fun x ↦ log ((x ^ 2 + y ^ 2) / x)) _ x :=
    ((((hasDerivAt_id' _).fun_pow 2).add_const (y ^ 2)).fun_div (hasDerivAt_id' _) (by positivity)).log (by positivity)
  rw [hder.deriv]
  field_simp
  ring

/-- At fixed magnetic field, density and Hall current density, the logarithmic derivative of the drive with respect to the logarithm of the axial electron current density is 2y²/(x² + y²). -/
theorem log_sensitivity_of_drive_to_axial_current (x y : ℝ) (hx : 0 < x) (hy : 0 < y) :
    y * deriv (fun y ↦ log ((x ^ 2 + y ^ 2) / x)) y = 2 * y ^ 2 / (x ^ 2 + y ^ 2) := by
  have hder : HasDerivAt (fun y ↦ log ((x ^ 2 + y ^ 2) / x)) _ y :=
    ((((hasDerivAt_id' _).fun_pow 2).const_add (x ^ 2)).div_const x).log (by positivity)
  rw [hder.deriv]
  field_simp
  ring

/-- Multiplying the Hall and axial electron current densities by the same factor multiplies (x² + y²)/x, the current-dependent part of the drive, by that factor. -/
theorem drive_current_factor_scales_linearly (x y lam : ℝ) (hx : 0 < x) (hy : 0 < y) (hlam : 0 < lam) :
    ((lam * x) ^ 2 + (lam * y) ^ 2) / (lam * x) = lam * (x ^ 2 + y ^ 2) / x := by
  field_simp

end FrictionAndDrivingFieldFromThe
